import Mathlib

/-!
# Coupling factor of a piezoelectric bimorph in pure bending

Two equal piezoelectric layers, both poled along +z, are bonded at z = 0. The central electrode is at voltage V, the outer ones are grounded. The material is linear, axial stress is the only stress, and the layers hold no free charge, so the displacement is uniform in each.

h is the thickness of one layer, A the electrode area, s the axial compliance at constant field, and ep and es the permittivities at constant stress and at blocked axial strain. k is the material coupling factor k₃₁, and d = k·√(s·ep) the piezoelectric coefficient d₃₁, taken positive. In the upper layer, at height z, the strain is kap·z with curvature kap, the displacement is Dv and the field Ez. kf is the curvature at zero bending moment. Cb and Cf are the capacitances at zero curvature and at zero moment, and C0 = 2·A·ep/h.
-/

open Real

namespace CouplingFactorOfAPiezoelectricBimorph

/-- The field Ez, which varies linearly with height, satisfies the piezoelectric law for the strain kap·z and the uniform displacement Dv. -/
theorem field_profile_satisfies_piezoelectric_law (h s ep V z kap k d es Dv Ez : ℝ) (hh : 0 < h) (hs : 0 < s) (hep : 0 < ep) (hV : 0 < V)
    (hz : 0 < z) (hkap : 0 < kap) (hk : 0 < k) (hne : s * es ≠ 0)
    (hne1 : ep * (1 - k ^ 2) ≠ 0) (ed : d = k * √(s * ep)) (ees : es = ep * (1 - k ^ 2))
    (eDv : Dv = es * V / h + d * kap * h / (2 * s))
    (eEz : Ez = V / h - d * kap * (z - h / 2) / (s * es)) :
    (Dv - k * √(s * ep) * kap * z / s) / (ep * (1 - k ^ 2)) = Ez := by
  subst eEz eDv ees ed
  grind

/-- At the curvature kf, the curvature term of the bending moment equals the voltage term d·V·h/2, both without their common prefactor. -/
theorem moment_terms_balance_at_free_curvature (h s ep V k d kf : ℝ) (hh : 0 < h) (hs : 0 < s) (hep : 0 < ep) (hV : 0 < V) (hk : 0 < k)
    (hne : h ^ 2 * (4 - 3 * k ^ 2) ≠ 0) (hne1 : 12 * (1 - k ^ 2) ≠ 0)
    (ed : d = k * √(s * ep)) (ekf : kf = 6 * d * V * (1 - k ^ 2) / (h ^ 2 * (4 - 3 * k ^ 2))) :
    kf * h ^ 3 * (4 - 3 * k ^ 2) / (12 * (1 - k ^ 2)) = d * V * h / 2 := by
  subst ekf ed
  grind

/-- With the given blocked and free capacitances, the squared coupling factor of the bimorph, 1 − Cb/Cf, equals 3/4 of the squared material coupling factor k². -/
theorem bimorph_coupling_from_capacitances (h ep A k C0 Cb Cf : ℝ) (hh : 0 < h) (hep : 0 < ep) (hA : 0 < A) (hk : 0 < k)
    (hne : 4 - 3 * k ^ 2 ≠ 0) (hne1 : Cf ≠ 0) (eC0 : C0 = 2 * A * ep / h)
    (eCb : Cb = C0 * (1 - k ^ 2)) (eCf : Cf = C0 * 4 * (1 - k ^ 2) / (4 - 3 * k ^ 2)) :
    1 - Cb / Cf = 3 * k ^ 2 / 4 := by
  subst eCf eCb eC0
  grind

end CouplingFactorOfAPiezoelectricBimorph
